import Mathlib

/-!
# Ion implantation through polysilicon into oxide: depth scaling and Gaussian profile inversion

Ions are implanted through polysilicon into oxide, where all collision rates are s times those in polysilicon. The interface lies at depth d0, and depth x in the oxide corresponds to polysilicon depth xi = d0 + s(x − d0). In a two-direction model, fp and fm are the inward and outward fluxes, a and b the polysilicon rates per length of stopping and reversal, k = √(a² + 2ab) the decay constant in xi, and rho = fm/fp.

The stopped-ion profile in polysilicon is Gaussian, with peak depth m and standard deviation w. Its log concentrations at depths p − g, p, p + g are y1, y2, y3. With Dy = y3 − y1 and By = 2·y2 − y1 − y3, the peak lies at p + g·ty, where ty = Dy/(2·By), and its log height is y2 + By·ty²/2.
-/

open Real

namespace IonImplantationThroughPolysiliconIntoOxide

/-- The derivative of the inward flux with respect to oxide depth x is s times the polysilicon balance: the loss −(a + b)·fp plus the gain b·fm. -/
theorem inward_flux_balance_in_oxide (x s d0 a b k rho xi fm fp : ℝ) (hx : 0 < x) (hs : 0 < s) (hd0 : 0 < d0) (ha : 0 < a)
    (hb : 0 < b) (ek : k = √(a ^ 2 + 2 * a * b)) (erho : rho = (a + b - k) / b)
    (exi : xi = d0 + s * (x - d0)) (efm : fm = rho * exp ((-k) * xi))
    (efp : fp = exp ((-k) * xi)) :
    deriv (fun x ↦ exp ((-√(a ^ 2 + 2 * a * b)) * (d0 + s * (x - d0)))) x = s * ((-(a + b)) * fp + b * fm) := by
  subst efp efm exi erho ek
  have hder : HasDerivAt (fun x ↦ exp ((-√(a ^ 2 + 2 * a * b)) * (d0 + s * (x - d0)))) _ x :=
    (((((hasDerivAt_id' _).sub_const d0).const_mul s).const_add d0).const_mul (-√(a ^ 2 + 2 * a * b))).exp
  rw [hder.deriv]
  field_simp
  ring

/-- The Gaussian exponent at depth p + g minus that at p − g equals 2g(m − p)/w². -/
theorem gaussian_exponent_outer_difference (m w g p : ℝ) (hm : 0 < m) (hw : 0 < w) (hg : 0 < g) (hp : 0 < p) :
    (-(p + g - m) ^ 2) / (2 * w ^ 2) - (-(p - g - m) ^ 2) / (2 * w ^ 2) = 2 * g * (m - p) / w ^ 2 := by
  ring

/-- Twice the Gaussian exponent at depth p, minus the exponents at p − g and p + g, equals g²/w². -/
theorem gaussian_exponent_second_difference (m w g p : ℝ) (hm : 0 < m) (hw : 0 < w) (hg : 0 < g) (hp : 0 < p) :
    2 * ((-(p - m) ^ 2) / (2 * w ^ 2)) - (-(p - g - m) ^ 2) / (2 * w ^ 2) - (-(p + g - m) ^ 2) / (2 * w ^ 2) = g ^ 2 / w ^ 2 := by
  ring

/-- The squares of the partial derivatives of ty with respect to y1, y2 and y3 add up to (1/2 + 6·ty²)/By². -/
theorem peak_offset_sum_of_squared_sensitivities (y1 y2 y3 By Dy ty : ℝ) (hne : 2 * By ≠ 0) (hne1 : 2 * (2 * y2 - y1 - y3) ≠ 0)
    (hne2 : By ^ 2 ≠ 0) (eBy : By = 2 * y2 - y1 - y3) (eDy : Dy = y3 - y1)
    (ety : ty = Dy / (2 * By)) :
    (deriv (fun y1 ↦ (y3 - y1) / (2 * (2 * y2 - y1 - y3))) y1) ^ 2 + (deriv (fun y2 ↦ (y3 - y1) / (2 * (2 * y2 - y1 - y3))) y2) ^ 2 + (deriv (fun y3 ↦ (y3 - y1) / (2 * (2 * y2 - y1 - y3))) y3) ^ 2 = (1 / 2 + 6 * ty ^ 2) / By ^ 2 := by
  subst ety eDy eBy
  have hder1 : HasDerivAt (fun y1 ↦ (y3 - y1) / (2 * (2 * y2 - y1 - y3))) _ y1 :=
    ((hasDerivAt_id' _).const_sub y3).fun_div ((((hasDerivAt_id' _).const_sub (2 * y2)).sub_const y3).const_mul 2) hne1
  have hder2 : HasDerivAt (fun y2 ↦ (y3 - y1) / (2 * (2 * y2 - y1 - y3))) _ y2 :=
    (hasDerivAt_const _ (y3 - y1)).fun_div (((((hasDerivAt_id' _).const_mul 2).sub_const y1).sub_const y3).const_mul 2) hne1
  have hder3 : HasDerivAt (fun y3 ↦ (y3 - y1) / (2 * (2 * y2 - y1 - y3))) _ y3 :=
    ((hasDerivAt_id' _).sub_const y1).fun_div (((hasDerivAt_id' _).const_sub (2 * y2 - y1)).const_mul 2) hne1
  rw [hder1.deriv, hder2.deriv, hder3.deriv]
  grind

/-- The partial derivative of the log peak height with respect to y1 is ty(ty − 1)/2. -/
theorem log_peak_height_sensitivity_to_shallow_reading (y1 y2 y3 By Dy ty : ℝ) (hne : 2 * By ≠ 0) (hne1 : 2 * (2 * y2 - y1 - y3) ≠ 0)
    (eBy : By = 2 * y2 - y1 - y3) (eDy : Dy = y3 - y1) (ety : ty = Dy / (2 * By)) :
    deriv (fun y1 ↦ y2 + (2 * y2 - y1 - y3) * ((y3 - y1) / (2 * (2 * y2 - y1 - y3))) ^ 2 / 2) y1 = ty * (ty - 1) / 2 := by
  subst ety eDy eBy
  have hder : HasDerivAt (fun y1 ↦ y2 + (2 * y2 - y1 - y3) * ((y3 - y1) / (2 * (2 * y2 - y1 - y3))) ^ 2 / 2) _ y1 :=
    (((((hasDerivAt_id' _).const_sub (2 * y2)).sub_const y3).fun_mul ((((hasDerivAt_id' _).const_sub y3).fun_div ((((hasDerivAt_id' _).const_sub (2 * y2)).sub_const y3).const_mul 2) hne1).fun_pow 2)).div_const 2).const_add y2
  rw [hder.deriv]
  grind

/-- The partial derivative of the log peak height with respect to y2 is 1 − ty². -/
theorem log_peak_height_sensitivity_to_middle_reading (y1 y2 y3 By Dy ty : ℝ) (hne : 2 * By ≠ 0) (hne1 : 2 * (2 * y2 - y1 - y3) ≠ 0)
    (eBy : By = 2 * y2 - y1 - y3) (eDy : Dy = y3 - y1) (ety : ty = Dy / (2 * By)) :
    deriv (fun y2 ↦ y2 + (2 * y2 - y1 - y3) * ((y3 - y1) / (2 * (2 * y2 - y1 - y3))) ^ 2 / 2) y2 = 1 - ty ^ 2 := by
  subst ety eDy eBy
  have hder : HasDerivAt (fun y2 ↦ y2 + (2 * y2 - y1 - y3) * ((y3 - y1) / (2 * (2 * y2 - y1 - y3))) ^ 2 / 2) _ y2 :=
    (hasDerivAt_id' _).fun_add ((((((hasDerivAt_id' _).const_mul 2).sub_const y1).sub_const y3).fun_mul (((hasDerivAt_const _ (y3 - y1)).fun_div (((((hasDerivAt_id' _).const_mul 2).sub_const y1).sub_const y3).const_mul 2) hne1).fun_pow 2)).div_const 2)
  rw [hder.deriv]
  grind

/-- The partial derivative of the log peak height with respect to y3 is ty(ty + 1)/2. -/
theorem log_peak_height_sensitivity_to_deep_reading (y1 y2 y3 By Dy ty : ℝ) (hne : 2 * By ≠ 0) (hne1 : 2 * (2 * y2 - y1 - y3) ≠ 0)
    (eBy : By = 2 * y2 - y1 - y3) (eDy : Dy = y3 - y1) (ety : ty = Dy / (2 * By)) :
    deriv (fun y3 ↦ y2 + (2 * y2 - y1 - y3) * ((y3 - y1) / (2 * (2 * y2 - y1 - y3))) ^ 2 / 2) y3 = ty * (ty + 1) / 2 := by
  subst ety eDy eBy
  have hder : HasDerivAt (fun y3 ↦ y2 + (2 * y2 - y1 - y3) * ((y3 - y1) / (2 * (2 * y2 - y1 - y3))) ^ 2 / 2) _ y3 :=
    ((((hasDerivAt_id' _).const_sub (2 * y2 - y1)).fun_mul ((((hasDerivAt_id' _).sub_const y1).fun_div (((hasDerivAt_id' _).const_sub (2 * y2 - y1)).const_mul 2) hne1).fun_pow 2)).div_const 2).const_add y2
  rw [hder.deriv]
  grind

/-- The partial derivative of ty with respect to y3 is (2·ty + 1)/(2·By). -/
theorem peak_offset_sensitivity_to_deep_reading (y1 y2 y3 By Dy ty : ℝ) (hne : 2 * By ≠ 0) (hne1 : 2 * (2 * y2 - y1 - y3) ≠ 0)
    (eBy : By = 2 * y2 - y1 - y3) (eDy : Dy = y3 - y1) (ety : ty = Dy / (2 * By)) :
    deriv (fun y3 ↦ (y3 - y1) / (2 * (2 * y2 - y1 - y3))) y3 = (2 * ty + 1) / (2 * By) := by
  subst ety eDy eBy
  have hder : HasDerivAt (fun y3 ↦ (y3 - y1) / (2 * (2 * y2 - y1 - y3))) _ y3 :=
    ((hasDerivAt_id' _).sub_const y1).fun_div (((hasDerivAt_id' _).const_sub (2 * y2 - y1)).const_mul 2) hne1
  rw [hder.deriv]
  grind

end IonImplantationThroughPolysiliconIntoOxide
